import Mathlib

/-!
# Screening and binding of an electron by a proton in jellium

A proton sits in jellium, a free-electron gas on a rigid uniform positive background, at zero temperature and with paired spins. The gas screens it in the linearised Thomas–Fermi approximation, so that an electron has the potential energy −e^(−qr)/r at distance r. In atomic units, the trial function e^(−ar) has the energy E(a) = a²/2 − 4a³/(2a + q)², and E(a) < 0 is equivalent to 4a² + 4(q − 2)a + q² < 0 for a > 0.

Here q is the inverse screening length, a the decay constant of the trial function and k the wave number of a Fourier component. The symbol s has two meanings: in `deriv_free_electron_density` it is the chemical potential of the gas, measured from the bottom of the band, and in `screening_cloud_fourier_component` it is the Fermi wave number.
-/

open Real

namespace ScreeningAndBindingOfAnElectron

/-- The derivative of the free-electron density (2s)^(3/2)/(3π²) with respect to the chemical potential s is √(2s)/π². -/
theorem deriv_free_electron_density (s : ℝ) (hs : 0 < s) :
    deriv (fun s ↦ (√(2 * s)) ^ 3 / (3 * π ^ 2)) s = √(2 * s) / π ^ 2 := by
  have hder : HasDerivAt (fun s ↦ (√(2 * s)) ^ 3 / (3 * π ^ 2)) _ s :=
    ((((hasDerivAt_id' _).const_mul 2).sqrt (by positivity)).fun_pow 3).div_const (3 * π ^ 2)
  rw [hder.deriv]
  field_simp
  ring

/-- The discriminant of 4a² + 4(q − 2)a + q², as a quadratic in a, is 64(1 − q). -/
theorem discriminant_of_binding_quadratic (q : ℝ) (hq : 0 < q) :
    (4 * (q - 2)) ^ 2 - 4 * 4 * q ^ 2 = 64 * (1 - q) := by
  ring

/-- The Fourier component of the screening cloud, (4π/k²)/(4π/k² + π²/s), equals q²/(k² + q²) with q² = 4s/π. -/
theorem screening_cloud_fourier_component (k s : ℝ) (hk : 0 < k) (hs : 0 < s) :
    4 * π / k ^ 2 / (4 * π / k ^ 2 + π ^ 2 / s) = 4 * s / π / (k ^ 2 + 4 * s / π) := by
  field_simp
  ring

/-- The denominator (2a + q)² in the trial energy is the sum of 8aq and the square (2a − q)². -/
theorem trial_energy_denominator_decomposition (a q : ℝ) (ha : 0 < a) (hq : 0 < q) :
    (2 * a + q) ^ 2 = 8 * a * q + (2 * a - q) ^ 2 := by
  ring

end ScreeningAndBindingOfAnElectron
